import Mathlib

/-!
# Backscattering, mobility gain and saturated current in a nanosheet transistor

A transistor's saturated current per width is Q·vs, with Q the mobile charge and vs the mean velocity atop the source barrier. Assume nondegenerate carriers, one parabolic band, and no series resistance or drain injection. Forward and returning carriers share the ballistic injection velocity u. The returning fraction is r = len/(len+lam), with len the critical backscattering length and lam the mean free path, so vs = u(1−r)/(1+r). The diffusion coefficient is u·lam/2 = th·mob, with th = kT/q and mob the mobility. The ballistic ratio is vs/u.

In the third theorem z is a factor multiplying the mobility; in the last two, z is Q. There, two devices sharing Q, temperature, u and len have currents per width w1, w2 and mobilities m1, m2; b1 is device 1's inferred ballistic ratio, uu the inferred u, and ll the inferred len divided by kT/q.
-/

open Real

namespace BackscatteringMobilityGainAndSaturatedCurrent

/-- With returning fraction r = len/(len + lam), the mean velocity u(1 − r)/(1 + r) equals 1/(1/u + len/D), where D = u·lam/2 is the diffusion coefficient. -/
theorem inverse_velocity_is_ballistic_plus_diffusive (u len lam : ℝ) (hu : 0 < u) (hlen : 0 < len) (hlam : 0 < lam) :
    u * (1 - len / (len + lam)) / (1 + len / (len + lam)) = 1 / (1 / u + len / (u * lam / 2)) := by
  field_simp
  ring

/-- At fixed injection velocity, temperature and critical length, the logarithmic derivative of the mean velocity with respect to the mobility is 1 − B, where B = vs/u is the ballistic ratio. -/
theorem velocity_mobility_log_slope_eq_one_sub_ballistic_ratio (u th len mob vs : ℝ) (hu : 0 < u) (hth : 0 < th) (hlen : 0 < len) (hmob : 0 < mob)
    (evs : vs = 1 / (1 / u + len / (th * mob))) :
    mob * deriv (fun mob ↦ 1 / (1 / u + len / (th * mob))) mob / vs = 1 - vs / u := by
  subst evs
  have hder : HasDerivAt (fun mob ↦ 1 / (1 / u + len / (th * mob))) _ mob :=
    (hasDerivAt_const _ 1).fun_div (((hasDerivAt_const _ len).fun_div ((hasDerivAt_id' _).const_mul th) (by positivity)).const_add (1 / u)) (by positivity)
  rw [hder.deriv]
  field_simp
  ring

/-- If the mobility is multiplied by z > 0 at fixed injection velocity, temperature and critical length, the old mean velocity divided by the new one is B + (1 − B)/z, where B = vs/u is the ballistic ratio before the change. -/
theorem velocity_ratio_for_finite_mobility_gain (u th len mob z vs : ℝ) (hu : 0 < u) (hth : 0 < th) (hlen : 0 < len) (hmob : 0 < mob)
    (hz : 0 < z) (evs : vs = 1 / (1 / u + len / (th * mob))) :
    vs / (1 / (1 / u + len / (th * (z * mob)))) = vs / u + (1 - vs / u) / z := by
  subst evs
  field_simp
  ring

/-- At fixed currents and mobilities of the two devices, the inferred injection velocity uu = w1/(z·b1) has logarithmic derivative −1 with respect to the charge z. -/
theorem inferred_injection_velocity_charge_log_slope_eq_neg_one (w1 w2 m1 m2 z b1 uu : ℝ) (hw1 : 0 < w1) (hw2 : 0 < w2) (hm1 : 0 < m1) (hm2 : 0 < m2)
    (hz : 0 < z) (hne : m2 / m1 - 1 ≠ 0) (hne1 : z * b1 ≠ 0) (hne2 : uu ≠ 0)
    (hne3 : z * ((m2 / m1 / (w2 / w1) - 1) / (m2 / m1 - 1)) ≠ 0)
    (eb1 : b1 = (m2 / m1 / (w2 / w1) - 1) / (m2 / m1 - 1)) (euu : uu = w1 / (z * b1)) :
    z * deriv (fun z ↦ w1 / (z * ((m2 / m1 / (w2 / w1) - 1) / (m2 / m1 - 1)))) z / uu = -1 := by
  subst euu eb1
  have hder : HasDerivAt (fun z ↦ w1 / (z * ((m2 / m1 / (w2 / w1) - 1) / (m2 / m1 - 1)))) _ z :=
    (hasDerivAt_const _ w1).fun_div ((hasDerivAt_id' _).mul_const ((m2 / m1 / (w2 / w1) - 1) / (m2 / m1 - 1))) hne3
  rw [hder.deriv]
  grind

/-- At fixed currents and mobilities of the two devices, ll = (1 − b1)·m1·z/w1, the inferred critical length divided by kT/q, has logarithmic derivative +1 with respect to the charge z. -/
theorem inferred_critical_length_charge_log_slope_eq_one (w1 w2 m1 m2 z b1 ll : ℝ) (hw1 : 0 < w1) (hw2 : 0 < w2) (hm1 : 0 < m1) (hm2 : 0 < m2)
    (hz : 0 < z) (hne : m2 / m1 - 1 ≠ 0) (hne1 : ll ≠ 0)
    (eb1 : b1 = (m2 / m1 / (w2 / w1) - 1) / (m2 / m1 - 1))
    (ell : ll = (1 - b1) * m1 * z / w1) :
    z * deriv (fun z ↦ (1 - (m2 / m1 / (w2 / w1) - 1) / (m2 / m1 - 1)) * m1 * z / w1) z / ll = 1 := by
  subst ell eb1
  have hder : HasDerivAt (fun z ↦ (1 - (m2 / m1 / (w2 / w1) - 1) / (m2 / m1 - 1)) * m1 * z / w1) _ z :=
    ((hasDerivAt_id' _).const_mul ((1 - (m2 / m1 / (w2 / w1) - 1) / (m2 / m1 - 1)) * m1)).div_const w1
  rw [hder.deriv]
  grind

end BackscatteringMobilityGainAndSaturatedCurrent
